import Mathlib

/-!
# Two algebraic steps for the error of the log-squared EKV interpolation in strong inversion

Consider a long-channel MOSFET with a sheet inversion charge linear in the surface potential, Boltzmann statistics, and drift and diffusion at constant mobility. The normalized inversion charge at the source, qs > 0, obeys 2·qs + log qs = v, where log is the natural logarithm and v is the pinch-off voltage minus the source voltage, divided by the thermal voltage. The normalized forward current is i = qs² + qs.

The EKV (Enz–Krummenacher–Vittoz) interpolation replaces i by i_E = [log(1 + exp(v/2))]², with relative error ε = i_E/i − 1. In strong inversion (v → +∞), i_E approaches the square law (v/2)², where v/2 = qs + (log qs)/2. The symbol ls stands for log(v/2), positive for v > 2. Expanding the error there gives ε = 2(ls − 1)/v + [4(ls − 1)² − ls²]/v² + O(ls³/v³). The theorems prove two algebraic identities used in calculating ε.
-/

open Real

namespace TwoAlgebraicStepsForTheError

/-- For ls > 0, the expression 4(ls − 1)² − ls², which multiplies 1/v² in the strong-inversion expansion of the relative error, equals (ls − 2)(3·ls − 2). -/
theorem second_order_error_coefficient_factors (ls : ℝ) (hls : 0 < ls) :
    4 * (ls - 1) ^ 2 - ls ^ 2 = (ls - 2) * (3 * ls - 2) := by
  ring

/-- For a source charge qs > 0, the square law (v/2)², written as (qs + (log qs)/2)², minus the normalized forward current qs² + qs equals qs·(log qs − 1) + (log qs)²/4. -/
theorem square_law_minus_forward_current (qs : ℝ) (hqs : 0 < qs) :
    (qs + log qs / 2) ^ 2 - (qs ^ 2 + qs) = qs * (log qs - 1) + (log qs) ^ 2 / 4 := by
  ring

end TwoAlgebraicStepsForTheError
